import Mathlib

/-!
# Odd and even parts of a subband level under thickness fluctuations

An electron of constant effective mass is confined between the two impenetrable walls of a thin sheet, with zero potential between them. Its lowest level for motion along the normal is proportional to the inverse square of the local thickness. The local thickness is the mean thickness times 1 + q, so q is the relative thickness deviation, taken positive here. In units of the level at the mean thickness, the level is 1/(1 + q)² at deviation q and 1/(1 − q)² at the opposite deviation.

The deviations follow a Gaussian distribution with symmetric cut-offs, and s is the rms thickness fluctuation of the Gaussian before the cut, divided by the mean thickness. For small s, the second, fourth and sixth moments of the relative deviation are s², 3s⁴ and 15s⁶, up to terms smaller than every power of s. The even part of the level expands as 1 + 3q² + 5q⁴ + ….
-/

open Real

namespace OddAndEvenPartsOfA

/-- Half the difference between the levels at the relative thickness deviations q and −q, in units of the level at the mean thickness, is −2q/(1 − q²)². -/
theorem odd_part_of_level (q : ℝ) (hq : 0 < q) (hne : (1 - q) ^ 2 ≠ 0) (hne1 : (1 - q ^ 2) ^ 2 ≠ 0) :
    (1 / (1 + q) ^ 2 - 1 / (1 - q) ^ 2) / 2 = (-2) * q / (1 - q ^ 2) ^ 2 := by
  grind

/-- Half the sum of the levels at the relative thickness deviations q and −q, in units of the level at the mean thickness, is (1 + q²)/(1 − q²)². -/
theorem even_part_of_level (q : ℝ) (hq : 0 < q) (hne : (1 - q) ^ 2 ≠ 0) (hne1 : (1 - q ^ 2) ^ 2 ≠ 0) :
    (1 / (1 + q) ^ 2 + 1 / (1 - q) ^ 2) / 2 = (1 + q ^ 2) / (1 - q ^ 2) ^ 2 := by
  grind

/-- With the Gaussian moments inserted, the contributions to the variance of the even part from its quadratic term and from the covariance of its quadratic and quartic terms add up to 18s⁴ + 360s⁶. -/
theorem even_part_variance_terms_from_gaussian_moments (s : ℝ) (hs : 0 < s) :
    9 * (3 * s ^ 4 - s ^ 4) + 30 * (15 * s ^ 6 - 3 * s ^ 6) = 18 * s ^ 4 + 360 * s ^ 6 := by
  ring

end OddAndEvenPartsOfA
